import Mathlib

/-!
# Coupling ratio of a ring-shaped vertical floating gate

A floating gate shaped as a flat ring surrounds a cylindrical channel and is coupled to a control gate. Channel, ring and control gate are equipotentials, edge fringes are neglected, and the dielectrics are charge-free with field-independent permittivities.

In the tunnel gap between channel and ring, r is the distance from the axis, xc the channel radius, x1 the inner radius of the ring, y the ring height and et the absolute permittivity of the tunnel dielectric. The ring potential minus the channel potential is v, and the potential in the gap is measured from the channel.

For the whole cell, ct is the capacitance between ring and channel, and cp the total capacitance between ring and control gate. The potentials of channel, control gate and ring are vc, vg and vf, and qr is the net charge on the ring.
-/

open Real

namespace CouplingRatioOfARingShaped

/-- For the logarithmic potential in the tunnel gap, the inner wall area of the ring times the permittivity times the radial derivative of the potential at that wall equals 2π·et·y·v / log(x1/xc). This is the charge on the inner wall. -/
theorem inner_wall_charge_of_logarithmic_potential (xc x1 y et v : ℝ) (hxc : 0 < xc) (hx1 : 0 < x1) (hy : 0 < y) (het : 0 < et) (hv : 0 < v)
    (hne : log (x1 / xc) ≠ 0) :
    2 * π * x1 * y * et * deriv (fun r ↦ v * log (r / xc) / log (x1 / xc)) x1 = 2 * π * et * y * v / log (x1 / xc) := by
  have hder : HasDerivAt (fun r ↦ v * log (r / xc) / log (x1 / xc)) _ x1 :=
    ((((hasDerivAt_id' _).div_const xc).log (by positivity)).const_mul v).div_const (log (x1 / xc))
  rw [hder.deriv]
  field_simp

/-- If the ring potential is (cp·vg + ct·vc + qr) / (cp + ct), the charges on the ring facing the channel and the control gate add up to its net charge qr. -/
theorem ring_potential_satisfies_charge_balance (ct cp vc vg qr vf : ℝ) (hct : 0 < ct) (hcp : 0 < cp) (hvc : 0 < vc) (hvg : 0 < vg)
    (hqr : 0 < qr) (evf : vf = (cp * vg + ct * vc + qr) / (cp + ct)) :
    ct * (vf - vc) + cp * (vf - vg) = qr := by
  subst evf
  field_simp
  ring

/-- The derivative of the ring potential with respect to the control-gate potential, at fixed ring charge and channel potential, is the coupling ratio cp / (cp + ct). -/
theorem deriv_ring_potential_eq_coupling_ratio (ct cp vc vg qr : ℝ) (hct : 0 < ct) (hcp : 0 < cp) (hvc : 0 < vc) (hvg : 0 < vg)
    (hqr : 0 < qr) :
    deriv (fun vg ↦ (cp * vg + ct * vc + qr) / (cp + ct)) vg = cp / (cp + ct) := by
  have hder : HasDerivAt (fun vg ↦ (cp * vg + ct * vc + qr) / (cp + ct)) _ vg :=
    ((((hasDerivAt_id' _).const_mul cp).add_const (ct * vc)).add_const qr).div_const (cp + ct)
  rw [hder.deriv]
  ring

end CouplingRatioOfARingShaped
